import Mathlib

/-!
# Quartic double well of a flux qubit: algebra of the exact WKB connection coefficients

A flux qubit at half a flux quantum, with its Josephson cosine expanded to quartic order, is a symmetric double well. Here ph is the junction phase minus π, ±phz are the minima, Vs is the barrier height, and EJs, ELs are the Josephson and inductive energies.

Aa = exp(iΠ_A/η) and Bb = exp(−Π_B/η) are the Voros symbols of the well and barrier periods Π_A, Π_B; η replaces ħ. Energy levels are zeros of the growing WKB solution's coefficient: cminus for Im η < 0, cplus for Im η > 0. The premises are its unsimplified expressions, from Voros's connection formula, and the well symbol's jump A₋ = A₊(1 + Bb) between these sides, with Bb unchanged. Aa stands for A₋ or A₊. The theorems take Aa and Bb as positive reals, although A± are complex.
-/

open Real

namespace QuarticDoubleWellOfAFlux

/-- For positive Vs and phz, with EJs = 24·Vs/phz⁴ and ELs = EJs·(1 − phz²/6), the inductive energy plus the quartic Josephson energy, measured from EJs − Vs, equals the double well Vs·((ph/phz)² − 1)². -/
theorem quartic_potential_eq_double_well (Vs phz ph EJs ELs : ℝ) (hVs : 0 < Vs) (hphz : 0 < phz) (eEJs : EJs = 24 * Vs / phz ^ 4)
    (eELs : ELs = EJs * (1 - phz ^ 2 / 6)) :
    ELs * ph ^ 2 / 2 + EJs * (1 - ph ^ 2 / 2 + ph ^ 4 / 24) - (EJs - Vs) = Vs * ((ph / phz) ^ 2 - 1) ^ 2 := by
  subst eELs eEJs
  field_simp
  ring

/-- With Aa standing for A₋, the connection-formula expression for Im η < 0 simplifies to cminus = −((1 + Aa)² + Bb)/(Aa·Bb). -/
theorem connection_coefficient_minus_closed_form (Aa Bb cminus : ℝ) (hAa : 0 < Aa) (hBb : 0 < Bb)
    (ecminus : cminus = (-((1 + Aa) ^ 2 + Bb)) / (Aa * Bb)) :
    1 - (1 / Aa + 1) * (1 + (1 + Aa) / Bb) = cminus := by
  subst ecminus
  field_simp
  ring

/-- With Aa standing for A₊, the connection-formula expression for Im η > 0 simplifies to cplus = −(Aa/Bb)·((1 + 1/Aa)² + Bb). -/
theorem connection_coefficient_plus_closed_form (Aa Bb cplus : ℝ) (hAa : 0 < Aa) (hBb : 0 < Bb)
    (ecplus : cplus = (-Aa) / Bb * ((1 + 1 / Aa) ^ 2 + Bb)) :
    1 - (1 / Aa + 1 + Bb) * (1 + Aa) / Bb = cplus := by
  subst ecplus
  field_simp
  ring

/-- With Aa standing for A₊, inserting the jump A₋ = Aa·(1 + Bb) in the numerator (1 + A₋)² + Bb gives (1 + Bb)·((1 + Aa)² + Aa²·Bb). -/
theorem numerator_factors_after_jump (Aa Bb : ℝ) (hAa : 0 < Aa) (hBb : 0 < Bb) :
    (1 + Aa * (1 + Bb)) ^ 2 + Bb = (1 + Bb) * ((1 + Aa) ^ 2 + Aa ^ 2 * Bb) := by
  ring

/-- With Aa standing for A₊, the closed form of the coefficient for Im η < 0, evaluated at A₋ = Aa·(1 + Bb), equals the coefficient cplus for Im η > 0. -/
theorem connection_coefficients_agree_after_jump (Aa Bb cplus : ℝ) (hAa : 0 < Aa) (hBb : 0 < Bb)
    (ecplus : cplus = (-Aa) / Bb * ((1 + 1 / Aa) ^ 2 + Bb)) :
    (-((1 + Aa * (1 + Bb)) ^ 2 + Bb)) / (Aa * (1 + Bb) * Bb) = cplus := by
  subst ecplus
  field_simp
  ring

end QuarticDoubleWellOfAFlux
